import Mathlib

/-!
# Basis-set extrapolation of a diatomic energy curve: gradients of harmonic and Morse models

The energy of a diatomic molecule at internuclear distance r is computed in a smaller basis set Y and a larger one X. The two curves are extrapolated linearly as f·E_X − (f − 1)·E_Y, where the factor f is independent of r. In the harmonic model, E_X and E_Y are parabolas with minima at the bond lengths rx and ry and with force constants kx and ky. Applying the same rule directly to the bond lengths gives rd = ry + f·(rx − ry). In the anharmonic model, a curve has the Morse form Dm·(1 − exp(−am·(r − ry)))², with well depth Dm, range parameter am (an inverse length) and minimum at ry. Additive energy constants are omitted, since they do not affect gradients. The quantities r, f, kx, ky, rx, ry, Dm and am are taken to be positive.
-/

open Real

namespace BasisSetExtrapolationOfADiatomic

/-- For two harmonic curves, the gradient of the extrapolated energy at the directly extrapolated bond length rd equals f·(f − 1)·(kx − ky)·(rx − ry). -/
theorem extrapolated_harmonic_gradient_at_directly_extrapolated_bond_length (f kx ky rx ry rd : ℝ) (hf : 0 < f) (hkx : 0 < kx) (hky : 0 < ky) (hrx : 0 < rx)
    (hry : 0 < ry) (erd : rd = ry + f * (rx - ry)) :
    deriv (fun r ↦ f * kx * (r - rx) ^ 2 / 2 - (f - 1) * ky * (r - ry) ^ 2 / 2) rd = f * (f - 1) * (kx - ky) * (rx - ry) := by
  subst erd
  have hder : HasDerivAt (fun r ↦ f * kx * (r - rx) ^ 2 / 2 - (f - 1) * ky * (r - ry) ^ 2 / 2) _ (ry + f * (rx - ry)) :=
    (((((hasDerivAt_id' _).sub_const rx).fun_pow 2).const_mul (f * kx)).div_const 2).fun_sub (((((hasDerivAt_id' _).sub_const ry).fun_pow 2).const_mul ((f - 1) * ky)).div_const 2)
  rw [hder.deriv]
  ring

/-- The derivative of the Morse energy Dm·(1 − z)² with respect to the internuclear distance r is 2·Dm·am·z·(1 − z), where z = exp(−am·(r − ry)). -/
theorem morse_curve_gradient (r ry Dm am : ℝ) (hr : 0 < r) (hry : 0 < ry) (hDm : 0 < Dm) (ham : 0 < am) :
    deriv (fun r ↦ Dm * (1 - exp ((-am) * (r - ry))) ^ 2) r = 2 * Dm * am * exp ((-am) * (r - ry)) * (1 - exp ((-am) * (r - ry))) := by
  have hder : HasDerivAt (fun r ↦ Dm * (1 - exp ((-am) * (r - ry))) ^ 2) _ r :=
    (((((hasDerivAt_id' _).sub_const ry).const_mul (-am)).exp.const_sub 1).fun_pow 2).const_mul Dm
  rw [hder.deriv]
  ring

end BasisSetExtrapolationOfADiatomic
